import Mathlib

/-!
# Damage build-up and critical temperature in ion implantation

A thin crystal layer, initially undamaged, is implanted with a steady ion flux j (ions per area and time) at constant temperature. Each ion leaves g displaced atoms per unit depth. Until the layer turns amorphous, the density n of displaced atoms grows at the rate g·j − r·n, where r is the annealing rate constant. ns is the value of n at time t after the start.

The rate constant follows r = ν·exp(−ee/(kk·T)), with attempt frequency ν, activation energy ee, Boltzmann's constant kk and absolute temperature T. The layer turns amorphous when n reaches n_c. Tcs is the critical temperature, at which r·n_c = g·j, and w stands for ν·n_c/g. The quantities g, ν, ee and n_c are taken as independent of temperature, flux and damage.
-/

open Real

namespace DamageBuildUpAndCriticalTemperature

/-- The damage density g·j/r·(1 − exp(−r·t)) satisfies the rate equation at every time t > 0: its time derivative equals production minus annealing. -/
theorem damage_density_satisfies_rate_equation (g j r t ns : ℝ) (hg : 0 < g) (hj : 0 < j) (hr : 0 < r) (ht : 0 < t)
    (ens : ns = g * j / r * (1 - exp ((-r) * t))) :
    deriv (fun t ↦ g * j / r * (1 - exp ((-r) * t))) t = g * j - r * ns := by
  subst ens
  have hder : HasDerivAt (fun t ↦ g * j / r * (1 - exp ((-r) * t))) _ t :=
    (((hasDerivAt_id' _).const_mul (-r)).exp.const_sub 1).const_mul (g * j / r)
  rw [hder.deriv]
  field_simp
  ring

/-- For the critical temperature ee/(kk·ln(w/j)), the flux times the derivative with respect to flux equals kk·Tcs²/ee. -/
theorem flux_mul_deriv_critical_temperature (j ee kk w Tcs : ℝ) (hj : 0 < j) (hee : 0 < ee) (hkk : 0 < kk) (hw : 0 < w)
    (hne : kk * log (w / j) ≠ 0) (eTcs : Tcs = ee / (kk * log (w / j))) :
    j * deriv (fun j ↦ ee / (kk * log (w / j))) j = kk * Tcs ^ 2 / ee := by
  subst eTcs
  have hder : HasDerivAt (fun j ↦ ee / (kk * log (w / j))) _ j :=
    (hasDerivAt_const _ ee).fun_div ((((hasDerivAt_const _ w).fun_div (hasDerivAt_id' _) (by positivity)).log (by positivity)).const_mul kk) hne
  rw [hder.deriv]
  field_simp
  ring

end DamageBuildUpAndCriticalTemperature
